import Mathlib

/-!
# Electron density after hole injection into a semiconductor

Holes are added without electrons to a uniform, field-free semiconductor at equilibrium. The charge on dopants and deep levels is fixed, diffusion is left out, and the equations are linear in the density changes. n and p are the equilibrium densities of electrons and holes. gam is the coefficient γ in the net recombination rate γ(np − nᵢ²), where n and p stand for the actual densities and nᵢ is the intrinsic density. ua = qμₙn/ε and ub = qμₚp/ε are the electron and hole parts of the dielectric relaxation rate, with elementary charge q, mobilities μₙ and μₚ, and permittivity ε. Space charge decays at the rate ua + ub, and recombination restores the equilibrium product of the densities at the rate gam·(n + p). The two rates are taken to be different. The theorems concern the change in electron density divided by the added hole density.
-/

open Real

namespace ElectronDensityAfterHoleInjectionInto

/-- At time zero, the closed-form expression for the change in electron density per added hole density equals zero. -/
theorem electron_density_change_zero_at_start (ua ub gam n p : ℝ) (hua : 0 < ua) (hub : 0 < ub) (hgam : 0 < gam) (hn : 0 < n)
    (hp : 0 < p) (hne : gam * (n + p) - (ua + ub) ≠ 0) :
    (n * exp ((-(gam * (n + p))) * 0) + (ua * p - ub * n) / (gam * (n + p) - (ua + ub)) * (exp ((-(ua + ub)) * 0) - exp ((-(gam * (n + p))) * 0)) - n * exp ((-(ua + ub)) * 0)) / (n + p) = 0 := by
  ring

/-- With gam = 0, the space-charge exponential set to 0 and the recombination exponential set to 1, the expression for the change in electron density per added hole density equals ua/(ua + ub). -/
theorem electron_density_change_without_recombination (ua ub n p : ℝ) (hua : 0 < ua) (hub : 0 < ub) (hn : 0 < n) (hp : 0 < p)
    (hne : 0 * (n + p) - (ua + ub) ≠ 0) :
    (n - (ua * p - ub * n) / (0 * (n + p) - (ua + ub))) / (n + p) = ua / (ua + ub) := by
  field_simp
  ring

end ElectronDensityAfterHoleInjectionInto
